import Mathlib

/-!
# Effective width of a deep square well with different masses in well and barriers

An electron is bound in a symmetric square well of width Z, with band-edge step U and effective masses mA in the well and mB in the barriers. The envelope obeys the BenDaniel–Duke equation, and ħ = 1. For a level of energy E above the well bottom, put x = √(E/U), k = √(2·mA·E) and r = mB/mA. Bound levels satisfy kZ + 2θ = nπ, where θ = arctan(√r·x/√(1−x²)), so dθ/dx = √r/(√(1−x²)·[1+(r−1)x²]).

For x² ≪ 1 and r·x² ≪ 1, the levels approach those of a hard-wall well wider by 2δ, with δ = √(mB/(2U))/mA: E_eff = n²π²/(2·mA·(Z+2δ)²). This formula is taken as given. The expression −log(mA·(Z+2δ)²) differentiated below is ln E_eff up to a constant independent of the parameters. The quantities mA, mB, U and Z are positive.
-/

open Real

namespace EffectiveWidthOfADeepSquare

/-- The expression (1−x²)(1+x²/2)², which is the squared denominator of dθ/dx at mass ratio r = 3/2, equals 1 − 3x⁴/4 − x⁶/4. -/
theorem phase_slope_denominator_sq_at_mass_ratio_three_halves (x : ℝ) (hx : 0 < x) :
    (1 - x ^ 2) * (1 + x ^ 2 / 2) ^ 2 = 1 - 3 * x ^ 4 / 4 - x ^ 6 / 4 := by
  ring

/-- At fixed masses and width, the logarithmic derivative of the effective-width level with respect to the band-edge step is ∂ln E_eff/∂ln U = 2δ/(Z+2δ). -/
theorem log_derivative_of_effective_level_wrt_step (mA mB U Z : ℝ) (hmA : 0 < mA) (hmB : 0 < mB) (hU : 0 < U) (hZ : 0 < Z) :
    U * deriv (fun U ↦ -log (mA * (Z + 2 * √(mB / (2 * U)) / mA) ^ 2)) U = 2 * √(mB / (2 * U)) / (mA * Z + 2 * √(mB / (2 * U))) := by
  have hder : HasDerivAt (fun U ↦ -log (mA * (Z + 2 * √(mB / (2 * U)) / mA) ^ 2)) _ U :=
    (((((((((hasDerivAt_const _ mB).fun_div ((hasDerivAt_id' _).const_mul 2) (by positivity)).sqrt (by positivity)).const_mul 2).div_const mA).const_add Z).fun_pow 2).const_mul mA).log (by positivity)).fun_neg
  rw [hder.deriv]
  grind

/-- At fixed well mass, step and width, the logarithmic derivative of the effective-width level with respect to the barrier mass is ∂ln E_eff/∂ln mB = −2δ/(Z+2δ). -/
theorem log_derivative_of_effective_level_wrt_barrier_mass (mA mB U Z : ℝ) (hmA : 0 < mA) (hmB : 0 < mB) (hU : 0 < U) (hZ : 0 < Z) :
    mB * deriv (fun mB ↦ -log (mA * (Z + 2 * √(mB / (2 * U)) / mA) ^ 2)) mB = (-2) * √(mB / (2 * U)) / (mA * Z + 2 * √(mB / (2 * U))) := by
  have hder : HasDerivAt (fun mB ↦ -log (mA * (Z + 2 * √(mB / (2 * U)) / mA) ^ 2)) _ mB :=
    (((((((((hasDerivAt_id' _).div_const (2 * U)).sqrt (by positivity)).const_mul 2).div_const mA).const_add Z).fun_pow 2).const_mul mA).log (by positivity)).fun_neg
  rw [hder.deriv]
  grind

end EffectiveWidthOfADeepSquare
